import Mathlib

/-!
# Magic-angle spinning: the anisotropic phase of a crystallite and a cubic for the PASS pulse times

An isolated spin ½ with an axially symmetric shift tensor spins at the magic angle with angular frequency ω_r. The shift is taken to first order. Here b is the angle between the tensor's unique axis and the rotor axis, and ph is that unique axis's azimuth about the rotor axis, growing at the rate ω_r. The coefficient kx is 2πν₀δ/ω_r, with ν₀ the Larmor frequency and δ the unique principal value minus the isotropic shift. The anisotropic frequency divided by ω_r is kx(√2 sin 2b cos ph + sin²b cos 2ph)/2.

PASS (phase-adjusted spinning sidebands) shifts the phase of sideband N by −NΘ, where Θ is the pitch. For five ideal π pulses in one rotor period and Θ = π, the odd-numbered pulses' rotor phases θ give roots z = exp(iθ) of z³ + z²/2 + z/2 + 1. The real variable y replaces z.
-/

open Real

namespace MagicAngleSpinningTheAnisotropicPhase

/-- The derivative of the phase function (kx/√2) sin 2b sin ph + (kx/4) sin²b sin 2ph with respect to the azimuth ph is kx(√2 sin 2b cos ph + sin²b cos 2ph)/2, the anisotropic frequency in units of ω_r. -/
theorem deriv_anisotropic_phase_eq_scaled_frequency (b ph kx : ℝ) :
    deriv (fun ph ↦ kx * sin (2 * b) / √2 * sin ph + kx * (sin b) ^ 2 / 4 * sin (2 * ph)) ph = kx * (√2 * sin (2 * b) * cos ph + (sin b) ^ 2 * cos (2 * ph)) / 2 := by
  have hder : HasDerivAt (fun ph ↦ kx * sin (2 * b) / √2 * sin ph + kx * (sin b) ^ 2 / 4 * sin (2 * ph)) _ ph :=
    ((hasDerivAt_id' _).sin.const_mul (kx * sin (2 * b) / √2)).fun_add (((hasDerivAt_id' _).const_mul 2).sin.const_mul (kx * (sin b) ^ 2 / 4))
  rw [hder.deriv]
  grind

/-- For real y, the cubic y³ + y²/2 + y/2 + 1 of the odd-numbered pulses in five-pulse PASS at pitch π equals (y + 1)(y² − y/2 + 1). -/
theorem pass_pitch_pi_cubic_factorisation (y : ℝ) :
    (y + 1) * (y ^ 2 - y / 2 + 1) = y ^ 3 + y ^ 2 / 2 + y / 2 + 1 := by
  ring

end MagicAngleSpinningTheAnisotropicPhase
